import Mathlib

/-!
# Thermal occupation of ferrons in a ferroelectric slab

A ferron is one quantum of a polarisation wave in a ferroelectric. Here the waves are bound to the faces of a slab and run along y, and each ferron carries an electric dipole pointing against the static polarisation. A ferron of energy e1 has the Bose occupation n = 1/(exp(e1/T0) − 1), where T0 is Boltzmann's constant times the temperature, at y = 0 if the temperature varies.

Out of balance with the local field, the occupation also depends on a parameter h conjugate to the dipole density: e1 is replaced by e1 − ph, where p = −p1 is the ferron dipole along the static polarisation and p1 its magnitude. Along y, h = −h1·y, so h1 is −dh/dy, and the thermal energy is T0 + T1·y, so T1 is its gradient. The energy e1 and the dipole are taken as uniform along y.
-/

open Real

namespace ThermalOccupationOfFerronsInA

/-- At fixed ferron energy e1, the derivative of the Bose occupation n with respect to the thermal energy T0 is (e1/T0²)·n·(1 + n). -/
theorem deriv_bose_occupation_wrt_thermal_energy (e1 T0 : ℝ) (he1 : 0 < e1) (hT0 : 0 < T0) (hne : exp (e1 / T0) - 1 ≠ 0) :
    deriv (fun T0 ↦ 1 / (exp (e1 / T0) - 1)) T0 = e1 / T0 ^ 2 * (1 / (exp (e1 / T0) - 1)) * (1 + 1 / (exp (e1 / T0) - 1)) := by
  have hder : HasDerivAt (fun T0 ↦ 1 / (exp (e1 / T0) - 1)) _ T0 :=
    (hasDerivAt_const _ 1).fun_div (((hasDerivAt_const _ e1).fun_div (hasDerivAt_id' _) (by positivity)).exp.sub_const 1) hne
  rw [hder.deriv]
  field_simp
  ring

/-- At y = 0, the derivative of the local ferron occupation with respect to y is (−∂n/∂e1)·(p1·h1 + e1·T1/T0), where n is the Bose occupation at thermal energy T0. -/
theorem local_occupation_gradient_from_dipole_parameter_and_temperature (e1 p1 h1 T0 T1 : ℝ) (he1 : 0 < e1) (hp1 : 0 < p1) (hh1 : 0 < h1) (hT0 : 0 < T0)
    (hT1 : 0 < T1) (hne : exp ((e1 - p1 * h1 * 0) / (T0 + T1 * 0)) - 1 ≠ 0)
    (hne1 : T0 + T1 * 0 ≠ 0) (hne2 : exp (e1 / T0) - 1 ≠ 0) :
    deriv (fun y ↦ 1 / (exp ((e1 - p1 * h1 * y) / (T0 + T1 * y)) - 1)) 0 = (-deriv (fun e1 ↦ 1 / (exp (e1 / T0) - 1)) e1) * (p1 * h1 + e1 * T1 / T0) := by
  have hder1 : HasDerivAt (fun y ↦ 1 / (exp ((e1 - p1 * h1 * y) / (T0 + T1 * y)) - 1)) _ 0 :=
    (hasDerivAt_const _ 1).fun_div (((((hasDerivAt_id' _).const_mul (p1 * h1)).const_sub e1).fun_div (((hasDerivAt_id' _).const_mul T1).const_add T0) (by positivity)).exp.sub_const 1) (by positivity)
  have hder2 : HasDerivAt (fun e1 ↦ 1 / (exp (e1 / T0) - 1)) _ e1 :=
    (hasDerivAt_const _ 1).fun_div (((hasDerivAt_id' _).div_const T0).exp.sub_const 1) hne2
  rw [hder1.deriv, hder2.deriv]
  grind

end ThermalOccupationOfFerronsInA
